import Mathlib

/-!
# Rate equation of a two-cell diffusion model for a spike anneal

An arsenic atom in silicon hops between two neighbouring cells, at the same rate Γ = ν exp(−E/kT) in both directions. The difference m between the probabilities of finding it left and right obeys dm/dt = −2Γm, and m tends to 1 at early times. The wafer is heated to a peak temperature Tp and then cooled, with 1/T linear in time on each side.

Time t is counted from the peak, and G is the hopping rate Γ at Tp. The time constants are a = kTp²/(E R_up) for heating and b = kTp²/(E R_down) for cooling, where R_up and R_down are the positive heating and cooling rates at the peak. The hopping rate is G exp(t/a) during heating and G exp(−t/b) during cooling. The values at t of the heating and cooling formulas for m are mup and mdn.
-/

open Real

namespace RateEquationOfATwoCell

/-- The heating formula for m, continued to times t > 0, satisfies dm/dt = −2Γm with the likewise continued hopping rate Γ = G exp(t/a). -/
theorem heating_formula_continued_past_peak_satisfies_rate_equation (t G a mup : ℝ) (ht : 0 < t) (hG : 0 < G) (ha : 0 < a)
    (emup : mup = exp ((-2) * G * a * exp (t / a))) :
    deriv (fun t ↦ exp ((-2) * G * a * exp (t / a))) t = (-2) * G * exp (t / a) * mup := by
  subst emup
  have hder : HasDerivAt (fun t ↦ exp ((-2) * G * a * exp (t / a))) _ t :=
    (((hasDerivAt_id' _).div_const a).exp.const_mul ((-2) * G * a)).exp
  rw [hder.deriv]
  field_simp

/-- At every time t > 0 after the peak, the cooling formula for m satisfies dm/dt = −2Γm with the hopping rate Γ = G exp(−t/b). -/
theorem cooling_formula_satisfies_rate_equation (t G a b mdn : ℝ) (ht : 0 < t) (hG : 0 < G) (ha : 0 < a) (hb : 0 < b)
    (emdn : mdn = exp ((-2) * G * (a + b * (1 - exp ((-t) / b))))) :
    deriv (fun t ↦ exp ((-2) * G * (a + b * (1 - exp ((-t) / b))))) t = (-2) * G * exp ((-t) / b) * mdn := by
  subst emdn
  have hder : HasDerivAt (fun t ↦ exp ((-2) * G * (a + b * (1 - exp ((-t) / b))))) _ t :=
    ((((((hasDerivAt_id' _).fun_neg.div_const b).exp.const_sub 1).const_mul b).const_add a).const_mul ((-2) * G)).exp
  rw [hder.deriv]
  field_simp

end RateEquationOfATwoCell
